import Mathlib

/-!
# Bond lengths and cell edge of a cubic spinel

A cubic spinel AB₂O₄ (Fd-3m, origin at a centre of symmetry) has cell edge a and oxygen parameter u, ideally 1/4; dl = u − 1/4. The theorems are algebraic steps relating these to the tetrahedral (A–O) and octahedral (B–O) bond lengths d_T and d_O. The premises, obtained from the atomic positions for 1/5 ≤ u ≤ 3/10, are d_T = √3·a·(u − 1/8) and d_O² = a²·[(1/4 − dl)² + 2·dl²]. The variable t is d_T/√3, the projection of the tetrahedral bond on a cube axis, so a·dl = t − a/8. The first-order estimate of the cell edge, a₁ = 8·d_T/(3√3) + 8·d_O/3, has the relative error (a₁ − a)/a = 16·dl²/[3(s + 1/4 − dl)], where s = d_O/a ≥ 1/4 − dl; this too is taken as given.
-/

open Real

namespace BondLengthsAndCellEdgeOf

/-- For u > 0, the squared octahedral bond length in units of a², (1/2 − u)² + 2(1/4 − u)², equals 3u² − 2u + 3/8. -/
theorem octahedral_bond_sq_in_oxygen_parameter (u : ℝ) (hu : 0 < u) :
    (1 / 2 - u) ^ 2 + 2 * (1 / 4 - u) ^ 2 = 3 * u ^ 2 - 2 * u + 3 / 8 := by
  ring

/-- At u = 1/4 + dl, the expression 3u² − 2u + 3/8 for (d_O/a)² equals (1/4 − dl)² + 2·dl². -/
theorem octahedral_bond_sq_in_oxygen_shift (dl : ℝ) :
    3 * (1 / 4 + dl) ^ 2 - 2 * (1 / 4 + dl) + 3 / 8 = (1 / 4 - dl) ^ 2 + 2 * dl ^ 2 := by
  ring

/-- The expression (1/4 − dl)² + 2·dl² for (d_O/a)² equals its ideal value 1/16 times 1 − 8·dl + 48·dl². -/
theorem octahedral_bond_sq_as_multiple_of_ideal_value (dl : ℝ) :
    (1 / 4 - dl) ^ 2 + 2 * dl ^ 2 = (1 - 8 * dl + 48 * dl ^ 2) / 16 := by
  ring

/-- For dl ≠ 1/4, the expression for the relative error of the first-order cell edge, with s replaced by its lower bound 1/4 − dl, equals 32·dl²/[3(1 − 4·dl)]. -/
theorem cell_edge_error_bound_simplified (dl : ℝ) (hne : 3 * 2 * (1 / 4 - dl) ≠ 0) (hne1 : 3 * (1 - 4 * dl) ≠ 0) :
    16 * dl ^ 2 / (3 * 2 * (1 / 4 - dl)) = 32 * dl ^ 2 / (3 * (1 - 4 * dl)) := by
  field_simp
  ring

/-- For positive a and t, the squared octahedral bond length (3a/8 − t)² + 2(t − a/8)² equals 11a²/64 − 5at/4 + 3t². -/
theorem octahedral_bond_sq_in_cell_edge_and_tetrahedral_projection (a t : ℝ) (ha : 0 < a) (ht : 0 < t) :
    (3 * a / 8 - t) ^ 2 + 2 * (t - a / 8) ^ 2 = 11 * a ^ 2 / 64 - 5 * a * t / 4 + 3 * t ^ 2 := by
  ring

/-- For positive a and t, eleven times the expression 11a²/64 − 5at/4 + 3t² for d_O² equals (11a/8 − 5t)² + 8t². -/
theorem octahedral_bond_sq_completed_square_in_cell_edge (a t : ℝ) (ha : 0 < a) (ht : 0 < t) :
    11 * (11 * a ^ 2 / 64 - 5 * a * t / 4 + 3 * t ^ 2) = (11 * a / 8 - 5 * t) ^ 2 + 8 * t ^ 2 := by
  ring

/-- For positive a and u, the term 11a/8 − 5t of the completed square, with t = a(u − 1/8), equals a(2 − 5u). -/
theorem completed_square_base_in_oxygen_parameter (a u : ℝ) (ha : 0 < a) (hu : 0 < u) :
    11 * a / 8 - 5 * a * (u - 1 / 8) = a * (2 - 5 * u) := by
  ring

/-- For u > 0, the squared octahedral bond length minus the squared tetrahedral one, in units of a², equals (5/4)(21/80 − u). -/
theorem difference_of_squared_bond_lengths (u : ℝ) (hu : 0 < u) :
    3 * u ^ 2 - 2 * u + 3 / 8 - 3 * (u - 1 / 8) ^ 2 = 5 / 4 * (21 / 80 - u) := by
  ring

end BondLengthsAndCellEdgeOf
